import Mathlib

/-!
# Depth of gate control in an undoped germanium sub-fin

A germanium sub-fin extends downward without end from a gate-controlled plane, between source and drain side planes a distance ell apart. The potential of the gate-controlled plane is raised by v while source and drain are held. The permittivity is uniform, the charge does not depend on the gate, the sidewalls carry no electric flux, and the potential change stays bounded.

At mid-channel, the leading term of the potential change at depth z is (4v/π)·exp(−πz/ell). The control depth D = (ell/π)·log(4v/(πw)) is where this term equals the thermal voltage w = k_B·T/e, with e the elementary charge.

A uniform fixed negative charge has density magnitude q times the permittivity. Far below the gate-controlled plane, it changes the potential at distance x from one side plane by −q·x·(ell − x)/2.
-/

open Real

namespace DepthOfGateControlInAn

/-- The derivative of the control depth with respect to the source–drain distance, multiplied by that distance, equals the control depth itself. -/
theorem distance_mul_deriv_control_depth_eq_control_depth (ell v w D : ℝ) (hell : 0 < ell) (hv : 0 < v) (hw : 0 < w)
    (eD : D = ell / π * log (4 * v / (π * w))) :
    ell * deriv (fun ell ↦ ell / π * log (4 * v / (π * w))) ell = D := by
  subst eD
  have hder : HasDerivAt (fun ell ↦ ell / π * log (4 * v / (π * w))) _ ell :=
    ((hasDerivAt_id' _).div_const π).mul_const (log (4 * v / (π * w)))
  rw [hder.deriv]
  ring

/-- The derivative of the control depth with respect to the potential change of the gate-controlled plane, multiplied by that potential change, equals the source–drain distance divided by π. -/
theorem gate_offset_mul_deriv_control_depth (ell v w : ℝ) (hell : 0 < ell) (hv : 0 < v) (hw : 0 < w) :
    v * deriv (fun v ↦ ell / π * log (4 * v / (π * w))) v = ell / π := by
  have hder : HasDerivAt (fun v ↦ ell / π * log (4 * v / (π * w))) _ v :=
    ((((hasDerivAt_id' _).const_mul 4).div_const (π * w)).log (by positivity)).const_mul (ell / π)
  rw [hder.deriv]
  field_simp

/-- The derivative of the control depth with respect to the thermal voltage, multiplied by the thermal voltage, equals minus the source–drain distance divided by π. -/
theorem thermal_voltage_mul_deriv_control_depth (ell v w : ℝ) (hell : 0 < ell) (hv : 0 < v) (hw : 0 < w) :
    w * deriv (fun w ↦ ell / π * log (4 * v / (π * w))) w = (-ell) / π := by
  have hder : HasDerivAt (fun w ↦ ell / π * log (4 * v / (π * w))) _ w :=
    (((hasDerivAt_const _ (4 * v)).fun_div ((hasDerivAt_id' _).const_mul π) (by positivity)).log (by positivity)).const_mul (ell / π)
  rw [hder.deriv]
  field_simp
  ring

/-- Midway between source and drain, the parabolic potential change due to the fixed charge equals −q·ell²/8. -/
theorem fixed_charge_potential_shift_at_mid_channel (ell q : ℝ) (hell : 0 < ell) (hq : 0 < q) :
    (-q) * (ell / 2) * (ell - ell / 2) / 2 = (-q) * ell ^ 2 / 8 := by
  ring

end DepthOfGateControlInAn
